import Mathlib

/-!
# Retention lifetime of a memory cell: Arrhenius law and linear-T law

The retention time t of a memory cell is carried from a bake temperature to a use temperature by two laws. In the Arrhenius law, ln t is linear in the inverse absolute temperature, with a constant activation energy; in the linear-T law, ln t is linear in the temperature itself. The linear-T law is fixed either by the value and slope of the Arrhenius ln t at one bake temperature, or by its values at two.

Here u is the use temperature, v the bake temperature and w a second bake temperature, all absolute. m is the Boltzmann constant and q the activation energy divided by it, so that q / u is the Arrhenius ln t up to an additive constant. y is the inverse thermal energy 1/(m·temperature), and g is −d ln t/d(temperature) in the linear-T law.
-/

open Real

namespace RetentionLifetimeOfAMemoryCell

/-- If the linear-T law is the tangent to the Arrhenius ln t at the bake temperature v, the Arrhenius ln t exceeds it at the use temperature u by q(v − u)²/(u·v²). -/
theorem log_lifetime_ratio_arrhenius_to_tangent_linear_law (u v q : ℝ) (hu : 0 < u) (hv : 0 < v) (hq : 0 < q) :
    q / u - (q / v + deriv (fun x ↦ q / x) v * (u - v)) = q * (v - u) ^ 2 / (u * v ^ 2) := by
  have hder : HasDerivAt (fun x ↦ q / x) _ v :=
    (hasDerivAt_const _ q).fun_div (hasDerivAt_id' _) (by positivity)
  rw [hder.deriv]
  field_simp
  ring

/-- In the linear-T law, the derivative of ln t with respect to the inverse thermal energy y, which is the apparent activation energy, equals g·m times the square of the temperature 1/(m·y). -/
theorem apparent_activation_energy_of_linear_law (y g m : ℝ) (hy : 0 < y) (hg : 0 < g) (hm : 0 < m) :
    deriv (fun y ↦ (-g) / (m * y)) y = g * m * (1 / (m * y)) ^ 2 := by
  have hder : HasDerivAt (fun y ↦ (-g) / (m * y)) _ y :=
    (hasDerivAt_const _ (-g)).fun_div ((hasDerivAt_id' _).const_mul m) (by positivity)
  rw [hder.deriv]
  ring

/-- The squared difference of the inverse thermal energies at u and v, multiplied by the thermal energy m·u, equals (v − u)²/(m·u·v²). -/
theorem inverse_thermal_energy_difference_sq_in_temperatures (u v m : ℝ) (hu : 0 < u) (hv : 0 < v) (hm : 0 < m) :
    (1 / (m * u) - 1 / (m * v)) ^ 2 * (m * u) = (v - u) ^ 2 / (m * u * v ^ 2) := by
  field_simp

/-- If the linear-T law is drawn through the Arrhenius values of ln t at two different bake temperatures v and w, the Arrhenius ln t minus the linear-T one at the use temperature u is q(v − u)(w − u)/(u·v·w). -/
theorem log_lifetime_ratio_arrhenius_to_two_bake_linear_law (u v w q : ℝ) (hu : 0 < u) (hv : 0 < v) (hw : 0 < w) (hq : 0 < q) (hne : w - v ≠ 0) :
    q / u - (q / v + (q / w - q / v) * (u - v) / (w - v)) = q * (v - u) * (w - u) / (u * v * w) := by
  field_simp
  ring

end RetentionLifetimeOfAMemoryCell
